import Mathlib

/-!
# Metal thickness limit between stacked semiconductor sheets and the error from counting each dielectric once

Two parallel, flat semiconductor sheets face each other across a gap. Each facing surface carries an interlayer of thickness ti, then a high-k film of thickness tk, then a work-function metal. The spacing s is the distance between the facing semiconductor surfaces, measured after the interlayers have formed. Film thicknesses add, are the same on both faces, and the films do not penetrate one another. The metal films may at most touch, so the largest metal thickness per face is s/2 − ti − tk. A faulty formula, (s − ti − tk)/2, subtracts each dielectric layer from the gap only once, although it coats both faces. The theorems evaluate this faulty limit for a gap filled by dielectric and compare it with the correct limit.
-/

open Real

namespace MetalThicknessLimitBetweenStackedSemiconductor

/-- At the spacing 2(ti + tk), where the dielectrics alone fill the gap, the faulty formula gives a metal thickness of (ti + tk)/2 per face. -/
theorem faulty_metal_limit_in_dielectric_filled_gap (ti tk : ℝ) (hti : 0 < ti) (htk : 0 < tk) :
    (2 * (ti + tk) - ti - tk) / 2 = (ti + tk) / 2 := by
  ring

/-- The faulty metal limit minus the correct one, divided by the correct one, equals (ti + tk)/(s − 2(ti + tk)), provided the correct limit is not zero. -/
theorem relative_error_of_faulty_metal_limit (s ti tk : ℝ) (hs : 0 < s) (hti : 0 < ti) (htk : 0 < tk) (hne : s / 2 - ti - tk ≠ 0)
    (hne1 : s - 2 * (ti + tk) ≠ 0) :
    ((s - ti - tk) / 2 - (s / 2 - ti - tk)) / (s / 2 - ti - tk) = (ti + tk) / (s - 2 * (ti + tk)) := by
  grind

end MetalThicknessLimitBetweenStackedSemiconductor
